import Mathlib

/-!
# Symmetry breaking and spin projection in the two-site Hubbard model

Two electrons of opposite spin occupy two sites, each with one orbital of energy zero. In the theorems, t > 0 is the hopping amplitude (matrix element −t) and U > 0 is the on-site repulsion.

A determinant with orbitals (cos θ, sin θ) for spin up and (sin θ, cos θ) for spin down has orbital overlap s = sin 2θ, with 0 ≤ s ≤ 1. Its energy E(s) = −2ts + Us²/2 and the energy of its normalised singlet part, E_P(s) = (Us² − 4ts)/(1 + s²), are taken as given. The restricted determinant, s = 1, has energy E_R = −2t + U/2. For U > 2t, E(s) is lowest at s = 2t/U, the broken-symmetry (unrestricted) solution, with energy E_U = −2t²/U. The theorems are algebraic identities for these expressions.
-/

open Real

namespace SymmetryBreakingAndSpinProjectionIn

/-- The restricted energy −2t + U/2 minus the unrestricted energy −2t²/U equals (U − 2t)²/(2U). For U > 2t this is the energy gained by breaking the symmetry. -/
theorem restricted_minus_unrestricted_energy (t U : ℝ) (ht : 0 < t) (hU : 0 < U) :
    (-2) * t + U / 2 - (-2) * t ^ 2 / U = (U - 2 * t) ^ 2 / (2 * U) := by
  field_simp
  ring

/-- The singlet-projected energy E_P(s), evaluated at s = 2t/U (the overlap of the unrestricted solution when U > 2t), equals −4t²U/(U² + 4t²). -/
theorem singlet_projected_energy_at_unrestricted_overlap (t U : ℝ) (ht : 0 < t) (hU : 0 < U) :
    (U * (2 * t / U) ^ 2 - 4 * t * (2 * t / U)) / (1 + (2 * t / U) ^ 2) = (-4) * t ^ 2 * U / (U ^ 2 + 4 * t ^ 2) := by
  field_simp
  ring

end SymmetryBreakingAndSpinProjectionIn
